import Mathlib

/-!
# Volume and cut depth of a truncated octahedron

A crystal or void has the shape of a truncated octahedron. It is made from the regular octahedron |x| + |y| + |z| ≤ s by cutting off its six tips at right angles to the axes. Here s is the distance from the centre to a tip of the uncut octahedron, and d is the depth of each cut, measured from the tip, with d < s/2 so that the cuts do not meet.

The six square {100} faces lie at distance s − d from the centre and have the total area 12d². The eight hexagonal {111} faces lie at distance s/√3 and have the total area √3(4s² − 12d²). When s changes at fixed volume, d changes with the derivative s²/(3d²) with respect to s.
-/

open Real

namespace VolumeAndCutDepthOfA

/-- One third of the sum of face distance times face area, taken over the square and hexagonal faces, equals the volume 4s³/3 of the full octahedron minus the volume 4d³ of the six tips. -/
theorem pyramid_volumes_eq_octahedron_minus_tips (s d : ℝ) (hs : 0 < s) (hd : 0 < d) :
    ((s - d) * 12 * d ^ 2 + s / √3 * √3 * (4 * s ^ 2 - 12 * d ^ 2)) / 3 = 4 * s ^ 3 / 3 - 4 * d ^ 3 := by
  field_simp
  ring

/-- If d changes with s at the rate s²/(3d²), which keeps the volume fixed, the relative cut depth d/s changes with s at the rate (s³ − 3d³)/(3s²d²). -/
theorem deriv_relative_cut_depth_at_fixed_volume (s d : ℝ) (hs : 0 < s) (hd : 0 < d) :
    deriv (fun s ↦ d / s) s + deriv (fun d ↦ d / s) d * s ^ 2 / (3 * d ^ 2) = (s ^ 3 - 3 * d ^ 3) / (3 * s ^ 2 * d ^ 2) := by
  have hder1 : HasDerivAt (fun s ↦ d / s) _ s :=
    (hasDerivAt_const _ d).fun_div (hasDerivAt_id' _) (by positivity)
  have hder2 : HasDerivAt (fun d ↦ d / s) _ d :=
    (hasDerivAt_id' _).div_const s
  rw [hder1.deriv, hder2.deriv]
  field_simp
  ring

end VolumeAndCutDepthOfA
